import Mathlib

/-!
# Adatom and island densities in irreversible nucleation: scaling and temperature dependence

Atoms land on a square lattice at flux F per site and hop to each neighbour at rate D. Pairs form stable, immobile islands; nothing evaporates. In mean field, with constant capture number sg and rr = D/F, the adatom and island densities n and N obey dn/dθ = 1 − 2·sg·rr·n² − sg·rr·n·N and dN/dθ = sg·rr·n², where θ is the coverage.

The scaled densities are Y = n·√(sg·rr) and Z = N·√(sg·rr), and the scaled coverage is x = θ·√(sg·rr). Then c1 stands for dY/dx and d1 for dZ/dx.

The hopping rate is D = nus·exp(−Es·b), with attempt frequency nus, hopping barrier Es and b = 1/(k_B·T). At fixed F and sg, the peak adatom density is proportional to 1/√D. The theorems take Y, Z, sg, rr, b, Es and nus positive.
-/

open Real

namespace AdatomAndIslandDensitiesInIrreversible

/-- With n = Y/√(sg·rr) and N = Z/√(sg·rr), the right side of the adatom rate equation, deposition minus pair formation minus capture by islands, equals 1 − 2Y² − YZ. -/
theorem scaled_adatom_rate_is_parameter_free (Y Z sg rr : ℝ) (hY : 0 < Y) (hZ : 0 < Z) (hsg : 0 < sg) (hrr : 0 < rr) :
    1 - 2 * sg * rr * (Y / √(sg * rr)) ^ 2 - sg * rr * (Y / √(sg * rr)) * (Z / √(sg * rr)) = 1 - 2 * Y ^ 2 - Y * Z := by
  field_simp
  rw [Real.sq_sqrt (by positivity)]
  ring

/-- The derivative of the scaled adatom rate 1 − Y(2Y + Z) with respect to Z, multiplied by the island growth rate d1 = Y², equals −Y³. This is the chain-rule term of d²Y/dx² that comes from island growth. -/
theorem island_growth_term_in_adatom_curvature_eq_neg_cube (Y Z d1 : ℝ) (hY : 0 < Y) (hZ : 0 < Z) (ed1 : d1 = Y ^ 2) :
    deriv (fun Z ↦ 1 - Y * (2 * Y + Z)) Z * d1 = -Y ^ 3 := by
  subst ed1
  have hder : HasDerivAt (fun Z ↦ 1 - Y * (2 * Y + Z)) _ Z :=
    (((hasDerivAt_id' _).const_add (2 * Y)).const_mul Y).const_sub 1
  rw [hder.deriv]
  ring

/-- With c1 and d1 given by the scaled rate equations, the chain-rule expression for the derivative of the capture term YZ with respect to x equals Z(1 − 2Y² − YZ) + Y³. -/
theorem rate_of_change_of_island_capture_term (Y Z c1 d1 : ℝ) (hY : 0 < Y) (hZ : 0 < Z) (ec1 : c1 = 1 - Y * (2 * Y + Z))
    (ed1 : d1 = Y ^ 2) :
    deriv (fun Y ↦ Y * Z) Y * c1 + deriv (fun Z ↦ Y * Z) Z * d1 = Z * (1 - 2 * Y ^ 2 - Y * Z) + Y ^ 3 := by
  subst ed1 ec1
  have hder1 : HasDerivAt (fun Y ↦ Y * Z) _ Y :=
    (hasDerivAt_id' _).mul_const Z
  have hder2 : HasDerivAt (fun Z ↦ Y * Z) _ Z :=
    (hasDerivAt_id' _).const_mul Y
  rw [hder1.deriv, hder2.deriv]
  ring

/-- For D = nus·exp(−Es·b), the logarithm of 1/√D, the temperature-dependent factor of the peak adatom density, has derivative Es/2 with respect to b. -/
theorem arrhenius_slope_of_inverse_sqrt_hopping_rate_is_half_barrier (b Es nus : ℝ) (hb : 0 < b) (hEs : 0 < Es) (hnus : 0 < nus) :
    deriv (fun b ↦ log (1 / √(nus * exp ((-Es) * b)))) b = Es / 2 := by
  have hder : HasDerivAt (fun b ↦ log (1 / √(nus * exp ((-Es) * b)))) _ b :=
    ((hasDerivAt_const _ 1).fun_div ((((hasDerivAt_id' _).const_mul (-Es)).exp.const_mul nus).sqrt (by positivity)) (by positivity)).log (by positivity)
  rw [hder.deriv]
  field_simp
  rw [Real.sq_sqrt (by positivity)]
  ring

end AdatomAndIslandDensitiesInIrreversible
